import Mathlib

/-!
# Current through a metal contact to an n-type semiconductor with finite emission velocity

A metal contact to an n-type semiconductor is under the voltage V, positive in the forward direction. Electrons cross the barrier layer in the semiconductor by drift and diffusion, and are exchanged with the metal at the interface. Boltzmann statistics and a constant mobility are assumed.

The electron density at the interface is n(0); in equilibrium with the metal it would be n₀. The current density J, positive from metal to semiconductor, is qA[n₀g − n(0)] through the barrier layer and qB[n(0) − n₀] at the interface. Here A is the drift-diffusion velocity of the barrier layer, B is the emission velocity at the interface, and g = exp(qV/kT), with q the elementary charge, k the Boltzmann constant and T the absolute temperature. Equating the two currents gives n(0)/n₀ = (Ag + B)/(A + B).
-/

open Real

namespace CurrentThroughAMetalContactTo

/-- With n(0)/n₀ = (Ag + B)/(A + B), the current density through the barrier layer, divided by qn₀, equals (g − 1)/(1/A + 1/B). -/
theorem barrier_current_at_interface_density (A B g : ℝ) (hA : 0 < A) (hB : 0 < B) (hg : 0 < g) :
    A * (g - (A * g + B) / (A + B)) = (g - 1) / (1 / A + 1 / B) := by
  field_simp
  ring

/-- With the same n(0)/n₀, the current density exchanged with the metal at the interface, divided by qn₀, equals (g − 1)/(1/A + 1/B). -/
theorem emission_current_at_interface_density (A B g : ℝ) (hA : 0 < A) (hB : 0 < B) (hg : 0 < g) :
    B * ((A * g + B) / (A + B) - 1) = (g - 1) / (1 / A + 1 / B) := by
  field_simp
  ring

end CurrentThroughAMetalContactTo
